import Mathlib

/-!
# Chlorine removal that needs a chlorine neighbour, on a ring of four sites

Four sites of a model titania surface form a ring, each initially carrying one chlorine ligand. Water removes a ligand irreversibly at the rate k/2 for each nearest neighbour still carrying chlorine; ligands do not move. With t the time, tau = kt > 0 measures the water dose, and x = exp(−tau). Derivatives are with respect to tau.

A, B, C, D and E are the probabilities of the five possible arrangements: four ligands (A), three (B), two on opposite sites (C), two on neighbouring sites (D), and one (E). The transition A → B has the rate 4k; B → C, B → D and D → E each have the rate k. th4 is the mean fraction of sites still carrying chlorine. The closed forms of the probabilities and of th4 are taken as given and checked.
-/

open Real

namespace ChlorineRemovalThatNeedsAChlorine

/-- With A = x⁴, the probability of three ligands, B = 2(x² − x⁴), satisfies dB/dtau = 4A − 2B. -/
theorem three_ligand_probability_satisfies_rate_equation (tau x A B : ℝ) (htau : 0 < tau) (ex : x = exp (-tau)) (eA : A = x ^ 4)
    (eB : B = 2 * (x ^ 2 - x ^ 4)) :
    deriv (fun tau ↦ 2 * ((exp (-tau)) ^ 2 - (exp (-tau)) ^ 4)) tau = 4 * A - 2 * B := by
  subst eB eA ex
  have hder : HasDerivAt (fun tau ↦ 2 * ((exp (-tau)) ^ 2 - (exp (-tau)) ^ 4)) _ tau :=
    (((hasDerivAt_id' _).fun_neg.exp.fun_pow 2).fun_sub ((hasDerivAt_id' _).fun_neg.exp.fun_pow 4)).const_mul 2
  rw [hder.deriv]
  ring

/-- The probability of two ligands on opposite sites, (1 − x²)²/2, has a derivative with respect to tau equal to B = 2(x² − x⁴). -/
theorem opposite_pair_probability_satisfies_rate_equation (tau x B : ℝ) (htau : 0 < tau) (ex : x = exp (-tau)) (eB : B = 2 * (x ^ 2 - x ^ 4)) :
    deriv (fun tau ↦ (1 - (exp (-tau)) ^ 2) ^ 2 / 2) tau = B := by
  subst eB ex
  have hder : HasDerivAt (fun tau ↦ (1 - (exp (-tau)) ^ 2) ^ 2 / 2) _ tau :=
    ((((hasDerivAt_id' _).fun_neg.exp.fun_pow 2).const_sub 1).fun_pow 2).div_const 2
  rw [hder.deriv]
  ring

/-- With B = 2(x² − x⁴), the probability of two ligands on neighbouring sites, D = 4x/3 − 2x² + 2x⁴/3, satisfies dD/dtau = B − D. -/
theorem neighbouring_pair_probability_satisfies_rate_equation (tau x B D : ℝ) (htau : 0 < tau) (ex : x = exp (-tau)) (eB : B = 2 * (x ^ 2 - x ^ 4))
    (eD : D = 4 * x / 3 - 2 * x ^ 2 + 2 * x ^ 4 / 3) :
    deriv (fun tau ↦ 4 * exp (-tau) / 3 - 2 * (exp (-tau)) ^ 2 + 2 * (exp (-tau)) ^ 4 / 3) tau = B - D := by
  subst eD eB ex
  have hder : HasDerivAt (fun tau ↦ 4 * exp (-tau) / 3 - 2 * (exp (-tau)) ^ 2 + 2 * (exp (-tau)) ^ 4 / 3) _ tau :=
    ((((hasDerivAt_id' _).fun_neg.exp.const_mul 4).div_const 3).fun_sub (((hasDerivAt_id' _).fun_neg.exp.fun_pow 2).const_mul 2)).fun_add ((((hasDerivAt_id' _).fun_neg.exp.fun_pow 4).const_mul 2).div_const 3)
  rw [hder.deriv]
  ring

/-- The probability of a single ligand, 1/2 − 4x/3 + x² − x⁴/6, has a derivative with respect to tau equal to D = 4x/3 − 2x² + 2x⁴/3. -/
theorem one_ligand_probability_satisfies_rate_equation (tau x D : ℝ) (htau : 0 < tau) (ex : x = exp (-tau))
    (eD : D = 4 * x / 3 - 2 * x ^ 2 + 2 * x ^ 4 / 3) :
    deriv (fun tau ↦ 1 / 2 - 4 * exp (-tau) / 3 + (exp (-tau)) ^ 2 - (exp (-tau)) ^ 4 / 6) tau = D := by
  subst eD ex
  have hder : HasDerivAt (fun tau ↦ 1 / 2 - 4 * exp (-tau) / 3 + (exp (-tau)) ^ 2 - (exp (-tau)) ^ 4 / 6) _ tau :=
    (((((hasDerivAt_id' _).fun_neg.exp.const_mul 4).div_const 3).const_sub (1 / 2)).fun_add ((hasDerivAt_id' _).fun_neg.exp.fun_pow 2)).fun_sub (((hasDerivAt_id' _).fun_neg.exp.fun_pow 4).div_const 6)
  rw [hder.deriv]
  ring

/-- The closed forms of the five arrangement probabilities add up to one at every positive dose. -/
theorem arrangement_probabilities_sum_to_one (tau x A B C D E : ℝ) (htau : 0 < tau) (ex : x = exp (-tau)) (eA : A = x ^ 4)
    (eB : B = 2 * (x ^ 2 - x ^ 4)) (eC : C = (1 - x ^ 2) ^ 2 / 2)
    (eD : D = 4 * x / 3 - 2 * x ^ 2 + 2 * x ^ 4 / 3)
    (eE : E = 1 / 2 - 4 * x / 3 + x ^ 2 - x ^ 4 / 6) :
    A + B + C + D + E = 1 := by
  subst eE eD eC eB eA ex
  ring

/-- With the closed forms of the probabilities, the mean number of ligands per site, (4A + 3B + 2C + 2D + E)/4, equals th4 = 3/8 + x/3 + x²/4 + x⁴/24. -/
theorem remaining_fraction_from_arrangement_probabilities (tau x A B C D E th4 : ℝ) (htau : 0 < tau) (ex : x = exp (-tau)) (eA : A = x ^ 4)
    (eB : B = 2 * (x ^ 2 - x ^ 4)) (eC : C = (1 - x ^ 2) ^ 2 / 2)
    (eD : D = 4 * x / 3 - 2 * x ^ 2 + 2 * x ^ 4 / 3)
    (eE : E = 1 / 2 - 4 * x / 3 + x ^ 2 - x ^ 4 / 6)
    (eth4 : th4 = 3 / 8 + x / 3 + x ^ 2 / 4 + x ^ 4 / 24) :
    (4 * A + 3 * B + 2 * C + 2 * D + E) / 4 = th4 := by
  subst eth4 eE eD eC eB eA ex
  ring

/-- The remaining fraction th4 = 3/8 + x/3 + x²/4 + x⁴/24 equals 1 − y + y²/2 − y³/6 + y⁴/24, the Taylor polynomial of degree four of exp(−y) about zero, evaluated at y = 1 − exp(−tau). -/
theorem remaining_fraction_eq_degree_four_taylor_polynomial (tau x th4 : ℝ) (htau : 0 < tau) (ex : x = exp (-tau))
    (eth4 : th4 = 3 / 8 + x / 3 + x ^ 2 / 4 + x ^ 4 / 24) :
    1 - (1 - exp (-tau)) + (1 - exp (-tau)) ^ 2 / 2 - (1 - exp (-tau)) ^ 3 / 6 + (1 - exp (-tau)) ^ 4 / 24 = th4 := by
  subst eth4 ex
  ring

end ChlorineRemovalThatNeedsAChlorine
